import Mathlib

/-!
# Boron-to-silicon flux ratio of borosilicate glass in steam at the bulk composition

A B₂O₃–SiO₂ glass loses both oxides to steam as HBO₂, B(OH)₃ and Si(OH)₄. The surface activities are ideal: y for B₂O₃ and 1 − y for SiO₂, where y is the surface mole fraction of B₂O₃. The gases are ideal, in equilibrium with the surface, and pass with a common mass-transfer coefficient into a stream free of boron and silicon. Mass action then gives the atomic fluxes J_B = k_B √y of boron and J_S = k_S (1 − y) of silicon, with flux coefficients k_B and k_S.

In the theorems, r is the bulk atomic ratio B/Si, and r/(r + 2) is the bulk mole fraction y₀ of B₂O₃. The symbol kap is κ = k_B/k_S, so that J_B/J_S = κ√y/(1 − y). Both r and kap are positive, and the bulk SiO₂ fraction 1 − y₀ is taken as nonzero.
-/

open Real

namespace BoronToSiliconFluxRatioOf

/-- A glass with B₂O₃ mole fraction y₀ = r/(r + 2) has the atomic ratio B/Si = 2y₀/(1 − y₀) = r. -/
theorem bulk_mole_fraction_gives_boron_silicon_ratio (r : ℝ) (hr : 0 < r) (hne : 1 - r / (r + 2) ≠ 0) :
    2 * (r / (r + 2)) / (1 - r / (r + 2)) = r := by
  field_simp
  ring

/-- When the surface has the bulk composition y₀ = r/(r + 2), the boron-to-silicon flux ratio κ√y₀/(1 − y₀) equals rκ/(2√y₀). -/
theorem flux_ratio_at_bulk_composition (r kap : ℝ) (hr : 0 < r) (hkap : 0 < kap) (hne : 1 - r / (r + 2) ≠ 0) :
    kap * √(r / (r + 2)) / (1 - r / (r + 2)) = r * kap / (2 * √(r / (r + 2))) := by
  grind

end BoronToSiliconFluxRatioOf
